import Mathlib

/-!
# A paired wave function of fourteen electrons at the midpoint of a double exchange

Seven up and seven down electrons occupy a periodic cube; coordinates x, y, z are in units of side/2π. Their wave function is the determinant, over up–down separations, of the pair orbital φ = 1 + 2(cos x + cos y + cos z) + 4·ee·(cos x cos y + cos y cos z + cos z cos x), with pairing strength ee > 0.

Each spin starts with one electron at the origin and two at ±2π/3 on each axis; there the wave function equals 3⁹·Gam, Gam being the factor by which pairing multiplies the Slater product. A double exchange swaps the x-axis electrons of each spin simultaneously along ±(2π/3)(cos θ, sin θ, sin θ), 0 ≤ θ ≤ π. At θ = π/2 all electrons lie in the plane x = 0 and the wave function equals Pmid; ratio is the closed form for Pmid/(3⁹·Gam). The expressions for Gam and Pmid are premises.
-/

open Real

namespace APairedWaveFunctionOfFourteen

/-- In the plane x = 0 the pair orbital equals 3 + 2(1 + 2·ee)(cos y + cos z) + 4·ee·cos y cos z. -/
theorem pair_orbital_in_plane_x_eq_zero (ee y z : ℝ) (hee : 0 < ee) :
    1 + 2 * (cos 0 + cos y + cos z) + 4 * ee * (cos 0 * cos y + cos y * cos z + cos z * cos 0) = 3 + 2 * (1 + 2 * ee) * (cos y + cos z) + 4 * ee * cos y * cos z := by
  simp
  ring

/-- Given Gam = (1 + 4·ee)³(1 + 2·ee)²(1 + 20·ee) and Pmid = 3¹¹·ee²(1 + 2·ee)²(1 + 4·ee)(15 + 38·ee + 4·ee²) with ee > 0, the midpoint value Pmid divided by the starting value 3⁹·Gam equals 9·ee²(15 + 38·ee + 4·ee²)/[(1 + 4·ee)²(1 + 20·ee)]. -/
theorem double_exchange_midpoint_to_start_ratio (ee Gam Pmid ratio : ℝ) (hee : 0 < ee)
    (eGam : Gam = (1 + 4 * ee) ^ 3 * (1 + 2 * ee) ^ 2 * (1 + 20 * ee))
    (ePmid : Pmid = 3 ^ 11 * ee ^ 2 * (1 + 2 * ee) ^ 2 * (1 + 4 * ee) * (15 + 38 * ee + 4 * ee ^ 2))
    (eratio : ratio = 9 * ee ^ 2 * (15 + 38 * ee + 4 * ee ^ 2) / ((1 + 4 * ee) ^ 2 * (1 + 20 * ee))) :
    Pmid / (3 ^ 9 * Gam) = ratio := by
  subst eratio ePmid eGam
  field_simp
  ring

end APairedWaveFunctionOfFourteen
